import Mathlib

/-!
# Channel capacitance of a double-gate fin

An undoped n-channel fin has two gates tied together, with source and drain at the same voltage. The charge law assumes a gradual channel, a flat potential across the fin and Boltzmann statistics.

The symbol y is the magnitude of the mobile charge per unit area of one side face, divided by 2·C_ox·φ_t. Here C_ox is the insulator capacitance per area of one gate, and φ_t = k_B·T/e is the thermal voltage. Up to an additive constant, y + log y is the gate voltage minus the channel voltage (the electron quasi-Fermi potential expressed as a voltage), in units of φ_t. The ratio y / (1 + y) is the channel capacitance divided by the total insulator capacitance of both gates.
-/

open Real

namespace ChannelCapacitanceOfADoubleGate

/-- The reciprocal of the derivative of y + log y with respect to the scaled charge y is y / (1 + y), the ratio of channel capacitance to insulator capacitance. -/
theorem capacitance_ratio_from_charge_law (y : ℝ) (hy : 0 < y) (hne : deriv (fun y ↦ y + log y) y ≠ 0) :
    1 / deriv (fun y ↦ y + log y) y = y / (1 + y) := by
  have hder : HasDerivAt (fun y ↦ y + log y) _ y :=
    (hasDerivAt_id' _).fun_add ((hasDerivAt_id' _).log (by positivity))
  rw [hder.deriv]
  field_simp
  ring

/-- The derivative of the logarithm of the capacitance ratio with respect to the scaled charge y, multiplied by y / (1 + y), equals 1 / (1 + y)². This is the logarithmic slope of the channel capacitance against gate voltage in units of φ_t. -/
theorem log_slope_of_channel_capacitance (y : ℝ) (hy : 0 < y) :
    deriv (fun y ↦ log (y / (1 + y))) y * y / (1 + y) = 1 / (1 + y) ^ 2 := by
  have hder : HasDerivAt (fun y ↦ log (y / (1 + y))) _ y :=
    ((hasDerivAt_id' _).fun_div ((hasDerivAt_id' _).const_add 1) (by positivity)).log (by positivity)
  rw [hder.deriv]
  field_simp
  ring

end ChannelCapacitanceOfADoubleGate
